import Mathlib

/-!
# Baber scattering: resistivity of electrons and holes with mutual friction

Electrons (index 1, charge −ee) and holes (index 2, charge +ee) with densities n1, n2 follow Fermi distributions drifting at velocities v₁, v₂. Per volume, impurities exert forces −g1·v₁, −g2·v₂, and electron–hole collisions ∓eta·(v₁−v₂). For degenerate carriers at temperature Tv, eta=bs·Tv². Momentum balance yields the resistivity, taken as given: rho=Dd/(ee²(Gg+eta·dn²)), where Dd=g1·g2+eta·(g1+g2), Gg=n1²·g2+n2²·g1, dn=n1−n2. Also Qq=n1·g2+n2·g1; rho0 is the residual resistivity, nn the common density when n1=n2, and rhol the resistivity with impurity concentration multiplied by lam.

A collision gives the electron momentum ħq. The electron's and hole's initial states have occupations fa, fb, their final states fap, fbp. In units of k_B·Tv, x is the electron's energy gain, s1, s2 are ħq·v₁, ħq·v₂, and y1, y2 are the initial values of εᵢ−ħk·vᵢ−μᵢ (energy εᵢ, wave vector k, chemical potential μᵢ).
-/

open Real

namespace BaberScatteringResistivityOfElectronsAnd

/-- For an electron–hole collision in which the electron gains energy (x > 0), the occupation weight of the reverse collision divided by that of the forward collision is exp(s1 − s2). -/
theorem reverse_to_forward_collision_weight_ratio (x y1 y2 s1 s2 fa fap fb fbp : ℝ) (hx : 0 < x)
    (hne : fa * fb * (1 - fap) * (1 - fbp) ≠ 0) (efa : fa = 1 / (exp y1 + 1))
    (efap : fap = 1 / (exp (y1 + x - s1) + 1)) (efb : fb = 1 / (exp y2 + 1))
    (efbp : fbp = 1 / (exp (y2 - x + s2) + 1)) :
    fap * fbp * (1 - fa) * (1 - fb) / (fa * fb * (1 - fap) * (1 - fbp)) = exp (s1 - s2) := by
  subst efbp efb efap efa
  simp only [Real.exp_add, Real.exp_sub, Real.exp_neg]
  field_simp
  ring

/-- With the electron–hole friction set to zero, the resistivity formula gives the residual resistivity rho0 = g1·g2/(ee²·Gg). -/
theorem resistivity_at_zero_friction_eq_residual (n1 n2 g1 g2 ee Gg rho0 : ℝ) (hn1 : 0 < n1) (hn2 : 0 < n2) (hg1 : 0 < g1) (hg2 : 0 < g2)
    (hee : 0 < ee) (hne : ee ^ 2 * (n1 ^ 2 * g2 + n2 ^ 2 * g1 + 0 * (n1 - n2) ^ 2) ≠ 0)
    (eGg : Gg = n1 ^ 2 * g2 + n2 ^ 2 * g1) (erho0 : rho0 = g1 * g2 / (ee ^ 2 * Gg)) :
    (g1 * g2 + 0 * (g1 + g2)) / (ee ^ 2 * (n1 ^ 2 * g2 + n2 ^ 2 * g1 + 0 * (n1 - n2) ^ 2)) = rho0 := by
  subst erho0 eGg
  ring

/-- The combination (g1 + g2)·Gg − g1·g2·dn², which multiplies eta in the numerator of rho − rho0, equals Qq². -/
theorem excess_resistivity_numerator_factor_eq_square (n1 n2 g1 g2 Gg Qq dn : ℝ) (hn1 : 0 < n1) (hn2 : 0 < n2) (hg1 : 0 < g1) (hg2 : 0 < g2)
    (eGg : Gg = n1 ^ 2 * g2 + n2 ^ 2 * g1) (eQq : Qq = n1 * g2 + n2 * g1)
    (edn : dn = n1 - n2) :
    (g1 + g2) * Gg - g1 * g2 * dn ^ 2 = Qq ^ 2 := by
  subst edn eQq eGg
  ring

/-- The resistivity exceeds its residual value by eta·Qq²/(ee²·Gg·(Gg + eta·dn²)). -/
theorem excess_resistivity_formula (n1 n2 g1 g2 eta ee Gg Qq dn Dd rho rho0 : ℝ) (hn1 : 0 < n1) (hn2 : 0 < n2)
    (hg1 : 0 < g1) (hg2 : 0 < g2) (heta : 0 < eta) (hee : 0 < ee)
    (hne : ee ^ 2 * (Gg + eta * dn ^ 2) ≠ 0) (hne1 : ee ^ 2 * Gg * (Gg + eta * dn ^ 2) ≠ 0)
    (eGg : Gg = n1 ^ 2 * g2 + n2 ^ 2 * g1) (eQq : Qq = n1 * g2 + n2 * g1)
    (edn : dn = n1 - n2) (eDd : Dd = g1 * g2 + eta * (g1 + g2))
    (erho : rho = Dd / (ee ^ 2 * (Gg + eta * dn ^ 2)))
    (erho0 : rho0 = g1 * g2 / (ee ^ 2 * Gg)) :
    rho - rho0 = eta * Qq ^ 2 / (ee ^ 2 * Gg * (Gg + eta * dn ^ 2)) := by
  subst erho0 erho eDd edn eQq eGg
  field_simp
  ring

/-- For equal electron and hole densities nn, the resistivity is the sum of the impurity term g1·g2/(nn²·ee²·(g1 + g2)) and the electron–hole term eta/(nn·ee)², which contains neither g1 nor g2. -/
theorem compensated_resistivity_eq_impurity_plus_friction_term (g1 g2 eta ee nn : ℝ) (hg1 : 0 < g1) (hg2 : 0 < g2) (heta : 0 < eta) (hee : 0 < ee)
    (hnn : 0 < nn) (hne : ee ^ 2 * (nn ^ 2 * g2 + nn ^ 2 * g1 + eta * (nn - nn) ^ 2) ≠ 0) :
    (g1 * g2 + eta * (g1 + g2)) / (ee ^ 2 * (nn ^ 2 * g2 + nn ^ 2 * g1 + eta * (nn - nn) ^ 2)) = g1 * g2 / (nn ^ 2 * ee ^ 2 * (g1 + g2)) + eta / (nn * ee) ^ 2 := by
  field_simp
  ring

/-- Multiplying both impurity frictions by lam > 0 turns the resistivity into rhol = (lam²·g1·g2 + lam·eta·(g1 + g2))/(ee²·(lam·Gg + eta·dn²)). -/
theorem resistivity_with_scaled_impurity_frictions (n1 n2 g1 g2 eta ee lam Gg dn rhol : ℝ) (hn1 : 0 < n1) (hn2 : 0 < n2) (hg1 : 0 < g1)
    (hg2 : 0 < g2) (heta : 0 < eta) (hee : 0 < ee) (hlam : 0 < lam)
    (hne : ee ^ 2 * (lam * Gg + eta * dn ^ 2) ≠ 0)
    (hne1 : ee ^ 2 * (n1 ^ 2 * (lam * g2) + n2 ^ 2 * (lam * g1) + eta * (n1 - n2) ^ 2) ≠ 0)
    (eGg : Gg = n1 ^ 2 * g2 + n2 ^ 2 * g1) (edn : dn = n1 - n2)
    (erhol : rhol = (lam ^ 2 * g1 * g2 + lam * eta * (g1 + g2)) / (ee ^ 2 * (lam * Gg + eta * dn ^ 2))) :
    (lam * g1 * (lam * g2) + eta * (lam * g1 + lam * g2)) / (ee ^ 2 * (n1 ^ 2 * (lam * g2) + n2 ^ 2 * (lam * g1) + eta * (n1 - n2) ^ 2)) = rhol := by
  subst erhol edn eGg
  ring

/-- With eta = bs·Tv² and both impurity frictions multiplied by lam > 0, the resistivity exceeds lam·rho0 by A′·Tv²/(1 + Tv²·bs·dn²/(lam·Gg)), where A′ = bs/(ee·Gg/Qq)². -/
theorem scaled_excess_resistivity_temperature_dependence (n1 n2 g1 g2 ee lam bs Tv Gg Qq dn rho0 : ℝ) (hn1 : 0 < n1) (hn2 : 0 < n2) (hg1 : 0 < g1)
    (hg2 : 0 < g2) (hee : 0 < ee) (hlam : 0 < lam) (hbs : 0 < bs) (hTv : 0 < Tv)
    (hne : ee ^ 2 * (lam * (n1 ^ 2 * g2 + n2 ^ 2 * g1) + bs * Tv ^ 2 * (n1 - n2) ^ 2) ≠ 0)
    (hne1 : 1 + Tv ^ 2 * bs * dn ^ 2 / (lam * Gg) ≠ 0) (eGg : Gg = n1 ^ 2 * g2 + n2 ^ 2 * g1)
    (eQq : Qq = n1 * g2 + n2 * g1) (edn : dn = n1 - n2)
    (erho0 : rho0 = g1 * g2 / (ee ^ 2 * Gg)) :
    (lam ^ 2 * g1 * g2 + lam * (bs * Tv ^ 2) * (g1 + g2)) / (ee ^ 2 * (lam * (n1 ^ 2 * g2 + n2 ^ 2 * g1) + bs * Tv ^ 2 * (n1 - n2) ^ 2)) - lam * rho0 = bs * Tv ^ 2 / (ee * Gg / Qq) ^ 2 / (1 + Tv ^ 2 * bs * dn ^ 2 / (lam * Gg)) := by
  subst erho0 edn eQq eGg
  field_simp
  ring

end BaberScatteringResistivityOfElectronsAnd
